import Mathlib

/-!
# Capture of deuterium ions by acceptors in aluminium-doped silicon

Free deuterium diffuses as D⁺ through silicon doped with aluminium, and each ionised acceptor Al⁻ can capture one ion permanently.

Around one acceptor, the ions move by diffusion and by drift in its unscreened Coulomb field, in a steady state. r is the distance from the acceptor, a the contact radius at which ions are captured, and b the distance at which the Coulomb attraction energy equals k_BT in magnitude. prof is the local ion concentration divided by its value far away.

Just inside the crystal surface, the free deuterium concentration is held at c0 from time zero, when all traps are empty. t is the time since then, n the density of acceptors, and filled the concentration of trapped deuterium there. k is the capture coefficient 4πRD, with R the capture radius of an acceptor and D the diffusivity of free deuterium.
-/

open Real

namespace CaptureOfDeuteriumIonsByAcceptors

/-- For the concentration profile prof around an acceptor, r² times the sum of the diffusion and drift terms equals b/(1 − exp(−b/a)), whatever the distance r. -/
theorem inward_ion_flow_same_through_every_sphere (r a b prof : ℝ) (hr : 0 < r) (ha : 0 < a) (hb : 0 < b) (hne : 1 - exp ((-b) / a) ≠ 0)
    (eprof : prof = (1 - exp (b / r - b / a)) / (1 - exp ((-b) / a))) :
    r ^ 2 * (deriv (fun r ↦ (1 - exp (b / r - b / a)) / (1 - exp ((-b) / a))) r + b * prof / r ^ 2) = b / (1 - exp ((-b) / a)) := by
  subst eprof
  have hder : HasDerivAt (fun r ↦ (1 - exp (b / r - b / a)) / (1 - exp ((-b) / a))) _ r :=
    ((((hasDerivAt_const _ b).fun_div (hasDerivAt_id' _) (by positivity)).sub_const (b / a)).exp.const_sub 1).div_const (1 - exp ((-b) / a))
  rw [hder.deriv]
  field_simp
  ring

/-- The trapped concentration n(1 − exp(−k·c0·t)) at the surface grows at a rate equal to k·c0 times the density of traps still empty, n − filled. -/
theorem surface_trapping_rate_proportional_to_empty_traps (c0 t n k filled : ℝ) (hc0 : 0 < c0) (ht : 0 < t) (hn : 0 < n) (hk : 0 < k)
    (efilled : filled = n * (1 - exp ((-k) * c0 * t))) :
    deriv (fun t ↦ n * (1 - exp ((-k) * c0 * t))) t = k * c0 * (n - filled) := by
  subst efilled
  have hder : HasDerivAt (fun t ↦ n * (1 - exp ((-k) * c0 * t))) _ t :=
    (((hasDerivAt_id' _).const_mul ((-k) * c0)).exp.const_sub 1).const_mul n
  rw [hder.deriv]
  ring

end CaptureOfDeuteriumIonsByAcceptors
